import Mathlib

/-!
# Electrostatic energy of an atom pair and the MINDO/3 core repulsion

Atoms A and B lie at distance x in an all-valence model neglecting differential overlap (e²/(4πε₀) = 1). ZA, ZB are core charges, PA, PB valence populations, gab the interatomic electron–electron repulsion, and Ecr the core–core repulsion. An electron on A has energy −VA from core B; one on B has −VB from core A.

For comparison, two unit point nuclei each carry a rigid one-electron 1s cloud of density (z³/π)exp(−2zr) at radius r. Closed forms are assumed for the cloud–cloud repulsion JJ and the magnitude vv of one cloud's attraction to the other nucleus.

The Ohno–Klopman form of gab is gam = 1/ss, with ss = √(x²+a²) and 1/a the harmonic mean of the one-centre repulsions; Del = 1/x−gam. Ecore is the MINDO/3 core repulsion divided by ZA·ZB, with decay parameter k; xE abbreviates x·gam+(1−x·gam)exp(−kx).
-/

open Real

namespace ElectrostaticEnergyOfAnAtomPair

/-- The electrostatic energy of the pair equals the interaction (ZA − PA)(ZB − PB)·gab of the net charges, plus the terms PA(ZB·gab − VA) and PB(ZA·gab − VB), plus Ecr − ZA·ZB·gab. -/
theorem pair_electrostatic_energy_in_net_charges (PA PB ZA ZB gab VA VB Ecr : ℝ) (hPA : 0 < PA) (hPB : 0 < PB) (hZA : 0 < ZA)
    (hZB : 0 < ZB) (hgab : 0 < gab) (hVA : 0 < VA) (hVB : 0 < VB) (hEcr : 0 < Ecr) :
    PA * PB * gab - PA * VA - PB * VB + Ecr = (ZA - PA) * (ZB - PB) * gab + PA * (ZB * gab - VA) + PB * (ZA * gab - VB) + Ecr - ZA * ZB * gab := by
  ring

/-- With the electron–core attractions chosen as VA = ZB·gab and VB = ZA·gab, the electrostatic energy of the pair is the interaction of the net charges plus the residual Ecr − ZA·ZB·gab. -/
theorem pair_energy_eq_net_charge_term_plus_core_residual (PA PB ZA ZB gab Ecr : ℝ) (hPA : 0 < PA) (hPB : 0 < PB) (hZA : 0 < ZA) (hZB : 0 < ZB)
    (hgab : 0 < gab) (hEcr : 0 < Ecr) :
    PA * PB * gab - PA * ZB * gab - PB * ZA * gab + Ecr = (ZA - PA) * (ZB - PB) * gab + (Ecr - ZA * ZB * gab) := by
  ring

/-- With the given forms of vv and JJ, the nuclear repulsion, the two cloud–nucleus attractions and the cloud–cloud repulsion of two neutral 1s atoms add up to (1/x + 5z/8 − 3z²x/4 − z³x²/6)·exp(−2zx). -/
theorem classical_energy_of_two_neutral_1s_atoms (x z JJ vv : ℝ) (hx : 0 < x) (hz : 0 < z)
    (eJJ : JJ = 1 / x - (1 / x + 11 * z / 8 + 3 * z ^ 2 * x / 4 + z ^ 3 * x ^ 2 / 6) * exp ((-2) * z * x))
    (evv : vv = 1 / x - (z + 1 / x) * exp ((-2) * z * x)) :
    1 / x - 2 * vv + JJ = (1 / x + 5 * z / 8 - 3 * z ^ 2 * x / 4 - z ^ 3 * x ^ 2 / 6) * exp ((-2) * z * x) := by
  subst evv eJJ
  ring

/-- Per unit product of the core charges, the residual Ecore − gam of the MINDO/3 core repulsion equals the residual Del of point-charge cores multiplied by exp(−kx). -/
theorem mindo3_residual_eq_damped_point_core_residual (x a k ss gam Del Ecore : ℝ) (hx : 0 < x) (ha : 0 < a) (hk : 0 < k)
    (ess : ss = √(x ^ 2 + a ^ 2)) (egam : gam = 1 / ss) (eDel : Del = 1 / x - gam)
    (eEcore : Ecore = gam + (1 / x - gam) * exp ((-k) * x)) :
    Ecore - gam = Del * exp ((-k) * x) := by
  subst eEcore eDel egam ess
  ring

/-- At any positive distance x, the product of x and the MINDO/3 core repulsion per unit product of the core charges equals x·gam + (1 − x·gam)·exp(−kx). -/
theorem distance_times_mindo3_core_repulsion (x a k ss gam Ecore xE : ℝ) (hx : 0 < x) (ha : 0 < a) (hk : 0 < k)
    (ess : ss = √(x ^ 2 + a ^ 2)) (egam : gam = 1 / ss)
    (eEcore : Ecore = gam + (1 / x - gam) * exp ((-k) * x))
    (exE : xE = x * gam + (1 - x * gam) * exp ((-k) * x)) :
    x * Ecore = xE := by
  subst exE eEcore egam ess
  field_simp

/-- The expression x·gam + (1 − x·gam)·exp(−kx), with gam = 1/√(x² + a²), takes the value 1 at x = 0. -/
theorem distance_times_core_repulsion_formula_eq_one_at_zero (a k : ℝ) (ha : 0 < a) (hk : 0 < k) (hne : √(0 ^ 2 + a ^ 2) ≠ 0) :
    0 * (1 / √(0 ^ 2 + a ^ 2)) + (1 - 0 * (1 / √(0 ^ 2 + a ^ 2))) * exp ((-k) * 0) = 1 := by
  norm_num

end ElectrostaticEnergyOfAnAtomPair
